import Mathlib

/-!
# Second-order anharmonic constants from a 1:2 cubic stretch–bend coupling

A stretch and a bend with harmonic frequencies a = ω₁ and b = ω₂ and dimensionless coordinates q₁, q₂ are coupled by V = g·q₁q₂². Here g is the polynomial coefficient and f = ∂³V/∂q₁∂q₂² = 2g. Frequencies and couplings are positive and in energy units. For the unperturbed state |n₁,n₂⟩, u = n₁ + ½ and v = n₂ + ½.

Esum is the second-order perturbation energy for a ≠ 2b. It is taken as given: the sum of squared matrix elements divided by energy differences over the six intermediate states (n₁±1, n₂), (n₁±1, n₂+2), (n₁±1, n₂−2). X12 and X22 are the anharmonic constants multiplying uv and v², and XG0 is the constant term.

In the last two theorems, on the Fermi dyad |1,0⟩ and |0,2⟩, a instead denotes the detuning ω₁ − 2ω₂, taken positive.
-/

open Real

namespace SecondOrderAnharmonicConstantsFromA

/-- The terms a·q₁²/2 + f·v·q₁/2 of the effective stretch potential for a stiff bend take the value −f²v²/(8a) at q₁ = −fv/(2a). -/
theorem adiabatic_energy_shift_at_displaced_stretch (a f v : ℝ) (ha : 0 < a) (hf : 0 < f) (hv : 0 < v) :
    a * ((-f) * v / (2 * a)) ^ 2 / 2 + f * v * ((-f) * v / (2 * a)) / 2 = (-f ^ 2) * v ^ 2 / (8 * a) := by
  field_simp
  ring

/-- The six terms of the second-order energy combine in pairs to (g²/8)·[−4v²/a − (4uv + v² + 3/4)/(a + 2b) + (4uv − v² − 3/4)/(a − 2b)]. -/
theorem second_order_sum_grouped_by_denominator (a b g u v Esum : ℝ) (ha : 0 < a) (hb : 0 < b) (hg : 0 < g) (hu : 0 < u) (hv : 0 < v)
    (hne : a - 2 * b ≠ 0)
    (eEsum : Esum = g ^ 2 / 8 * ((-(u + 1 / 2)) * (2 * v) ^ 2 / a + (u - 1 / 2) * (2 * v) ^ 2 / a - (u + 1 / 2) * (v + 1 / 2) * (v + 3 / 2) / (a + 2 * b) + (u - 1 / 2) * (v - 1 / 2) * (v - 3 / 2) / (a + 2 * b) + (u - 1 / 2) * (v + 1 / 2) * (v + 3 / 2) / (a - 2 * b) - (u + 1 / 2) * (v - 1 / 2) * (v - 3 / 2) / (a - 2 * b))) :
    Esum = g ^ 2 / 8 * ((-4) * v ^ 2 / a - (4 * u * v + v ^ 2 + 3 / 4) / (a + 2 * b) + (4 * u * v - v ^ 2 - 3 / 4) / (a - 2 * b)) := by
  subst eEsum
  ring

/-- The second-order energy equals XG0 + X12·uv + X22·v², with no u² term. The constants are X12 = 2g²b/(a² − 4b²), X22 = −g²(8b² − 3a²)/(4a(4b² − a²)) and XG0 = −(3g²/32)·[1/(a + 2b) + 1/(a − 2b)]. -/
theorem second_order_energy_in_anharmonic_constants (a b g u v Esum X12 X22 XG0 : ℝ) (ha : 0 < a) (hb : 0 < b) (hg : 0 < g) (hu : 0 < u)
    (hv : 0 < v) (hne : a - 2 * b ≠ 0) (hne1 : a ^ 2 - 4 * b ^ 2 ≠ 0)
    (hne2 : 4 * a * (4 * b ^ 2 - a ^ 2) ≠ 0)
    (eEsum : Esum = g ^ 2 / 8 * ((-(u + 1 / 2)) * (2 * v) ^ 2 / a + (u - 1 / 2) * (2 * v) ^ 2 / a - (u + 1 / 2) * (v + 1 / 2) * (v + 3 / 2) / (a + 2 * b) + (u - 1 / 2) * (v - 1 / 2) * (v - 3 / 2) / (a + 2 * b) + (u - 1 / 2) * (v + 1 / 2) * (v + 3 / 2) / (a - 2 * b) - (u + 1 / 2) * (v - 1 / 2) * (v - 3 / 2) / (a - 2 * b)))
    (eX12 : X12 = 2 * g ^ 2 * b / (a ^ 2 - 4 * b ^ 2))
    (eX22 : X22 = (-g ^ 2) * (8 * b ^ 2 - 3 * a ^ 2) / (4 * a * (4 * b ^ 2 - a ^ 2)))
    (eXG0 : XG0 = (-3) * g ^ 2 / 32 * (1 / (a + 2 * b) + 1 / (a - 2 * b))) :
    Esum = XG0 + X12 * u * v + X22 * v ^ 2 := by
  subst eXG0 eX22 eX12 eEsum
  grind

/-- The constant X12 = 2g²b/(a² − 4b²) has the partial fraction form (g²/2)·[1/(a − 2b) − 1/(a + 2b)]. -/
theorem x12_partial_fractions (a b g X12 : ℝ) (ha : 0 < a) (hb : 0 < b) (hg : 0 < g) (hne : a ^ 2 - 4 * b ^ 2 ≠ 0)
    (hne1 : a - 2 * b ≠ 0) (eX12 : X12 = 2 * g ^ 2 * b / (a ^ 2 - 4 * b ^ 2)) :
    X12 = g ^ 2 / 2 * (1 / (a - 2 * b) - 1 / (a + 2 * b)) := by
  subst eX12
  grind

/-- The constant X22 = −g²(8b² − 3a²)/(4a(4b² − a²)) has the partial fraction form −(g²/8)·[4/a + 1/(a + 2b) + 1/(a − 2b)]. -/
theorem x22_partial_fractions (a b g X22 : ℝ) (ha : 0 < a) (hb : 0 < b) (hg : 0 < g)
    (hne : 4 * a * (4 * b ^ 2 - a ^ 2) ≠ 0) (hne1 : a - 2 * b ≠ 0)
    (eX22 : X22 = (-g ^ 2) * (8 * b ^ 2 - 3 * a ^ 2) / (4 * a * (4 * b ^ 2 - a ^ 2))) :
    X22 = (-g ^ 2) / 8 * (4 / a + 1 / (a + 2 * b) + 1 / (a - 2 * b)) := by
  subst eX22
  grind

/-- Substituting g = f/2 into the formula for X12 gives f²b/(2(a² − 4b²)). -/
theorem x12_in_terms_of_third_derivative (a b f : ℝ) (ha : 0 < a) (hb : 0 < b) (hf : 0 < f) (hne : a ^ 2 - 4 * b ^ 2 ≠ 0)
    (hne1 : 2 * (a ^ 2 - 4 * b ^ 2) ≠ 0) :
    2 * (f / 2) ^ 2 * b / (a ^ 2 - 4 * b ^ 2) = f ^ 2 * b / (2 * (a ^ 2 - 4 * b ^ 2)) := by
  field_simp

/-- Substituting g = f/2 into the formula for X22 gives −f²(8b² − 3a²)/(16a(4b² − a²)). -/
theorem x22_in_terms_of_third_derivative (a b f : ℝ) (ha : 0 < a) (hb : 0 < b) (hf : 0 < f)
    (hne : 4 * a * (4 * b ^ 2 - a ^ 2) ≠ 0) (hne1 : 16 * a * (4 * b ^ 2 - a ^ 2) ≠ 0) :
    (-(f / 2) ^ 2) * (8 * b ^ 2 - 3 * a ^ 2) / (4 * a * (4 * b ^ 2 - a ^ 2)) = (-f ^ 2) * (8 * b ^ 2 - 3 * a ^ 2) / (16 * a * (4 * b ^ 2 - a ^ 2)) := by
  field_simp
  ring

/-- With a denoting the detuning, the resonant term (g²/8)·(4uv − v² − 3/4)/a of the second-order energy equals +g²/(4a) for the state |1,0⟩, where u = 3/2 and v = 1/2. -/
theorem resonant_term_for_stretch_fundamental (a g : ℝ) (ha : 0 < a) (hg : 0 < g) :
    g ^ 2 / 8 * (4 * (3 / 2) * (1 / 2) - (1 / 2) ^ 2 - 3 / 4) / a = g ^ 2 / (4 * a) := by
  ring

/-- With a denoting the detuning, the resonant term (g²/8)·(4uv − v² − 3/4)/a of the second-order energy equals −g²/(4a) for the state |0,2⟩, where u = 1/2 and v = 5/2. -/
theorem resonant_term_for_bend_overtone (a g : ℝ) (ha : 0 < a) (hg : 0 < g) :
    g ^ 2 / 8 * (4 * (1 / 2) * (5 / 2) - (5 / 2) ^ 2 - 3 / 4) / a = (-g ^ 2) / (4 * a) := by
  ring

end SecondOrderAnharmonicConstantsFromA
